import Mathlib

/-!
# Short-range LDA exchange for the erfc interaction: algebraic steps

A uniform, unpolarised electron gas, described by a plane-wave Slater determinant, has the short-range interaction erfc(w·s)/s at distance s (Hartree atomic units). Here k is the Fermi wave number, nk = k³/(3π²) the density, w the range parameter, and a = w/(2k).

Two Fermi spheres with centres q apart share the volume (4πk³/3)·gx for x = q/(2k) ≤ 1, where gx = g(x) = 1 − 3x/2 + x³/2 is the overlap polynomial. The short-range exchange energy per electron is the Coulomb value −3k/(4π) times the attenuation factor

F(a) = (8/3) ∫₀¹ g(x) [1 − exp(−x²/(4a²))] dx.

The variable y = x − 1 serves to continue g beyond x = 1, and j labels the moment ∫₀¹ x^(2j) g(x) dx. The theorems prove algebraic steps; integrals and series expansions are taken as given.
-/

open Real

namespace ShortRangeLdaExchangeForThe

/-- Two electrons per plane wave, times the Fermi-sphere volume (4π/3)k³, divided by (2π)³, equals the density k³/(3π²). -/
theorem fermi_sphere_state_count_eq_density (k nk : ℝ) (hk : 0 < k) (enk : nk = k ^ 3 / (3 * π ^ 2)) :
    2 * (4 * π / 3) * k ^ 3 / (2 * π) ^ 3 = nk := by
  subst enk
  field_simp
  ring

/-- The overlap polynomial of two Fermi spheres factors as (1 − x)²(2 + x)/2. -/
theorem overlap_polynomial_factorization (x gx : ℝ) (hx : 0 < x) (egx : gx = 1 - 3 * x / 2 + x ^ 3 / 2) :
    gx = (1 - x) ^ 2 * (2 + x) / 2 := by
  subst egx
  ring

/-- The constants of the radial exchange integral, namely the Fermi-sphere volume divided by the density, the solid angle 4π and 1/(2π)⁶, multiply to 1/(4π²). -/
theorem radial_exchange_integral_prefactor (k nk : ℝ) (hk : 0 < k) (enk : nk = k ^ 3 / (3 * π ^ 2)) :
    4 * π * k ^ 3 / 3 / nk * 4 * π / (2 * π) ^ 6 = 1 / (4 * π ^ 2) := by
  subst enk
  field_simp
  ring

/-- At x = 1 + y, the overlap polynomial equals y²(3 + y)/2. -/
theorem overlap_polynomial_beyond_one (y : ℝ) (hy : 0 < y) :
    1 - 3 * (1 + y) / 2 + (1 + y) ^ 3 / 2 = y ^ 2 * (3 + y) / 2 := by
  ring

/-- The factor (4/3)[6(2a²)³ + 6(2a²)⁴], which multiplies exp(−1/(4a²)) in the bound on the small-a remainder of F, equals 64a⁶(1 + 2a²). -/
theorem small_a_remainder_bound_prefactor (a : ℝ) (ha : 0 < a) :
    4 / 3 * (6 * (2 * a ^ 2) ^ 3 + 6 * (2 * a ^ 2) ^ 4) = 64 * a ^ 6 * (1 + 2 * a ^ 2) := by
  ring

/-- The Coulomb exchange energy −3k/(4π) times the small-a polynomial 1 − (8√π/3)a + 8a² − (32/3)a⁴ of F, at a = w/(2k), equals −3k/(4π) + w/√π − 3w²/(2πk) + w⁴/(2πk³). -/
theorem small_a_exchange_energy_terms (w k : ℝ) (hw : 0 < w) (hk : 0 < k) :
    (-3) * k / (4 * π) * (1 - 8 * √π * (w / (2 * k)) / 3 + 8 * (w / (2 * k)) ^ 2 - 32 * (w / (2 * k)) ^ 4 / 3) = (-3) * k / (4 * π) + w / √π - 3 * w ^ 2 / (2 * π * k) + w ^ 4 / (2 * π * k ^ 3) := by
  grind

/-- The three fractions that the terms of g contribute to its moment of order 2j add up to 3/[4(2j + 1)(j + 1)(j + 2)], provided the denominators are nonzero. -/
theorem overlap_even_moment_fractions_combine (j : ℝ) (hne : 2 * j + 1 ≠ 0) (hne1 : 2 * (2 * j + 2) ≠ 0) (hne2 : 2 * (2 * j + 4) ≠ 0)
    (hne3 : 4 * (2 * j + 1) * (j + 1) * (j + 2) ≠ 0) :
    1 / (2 * j + 1) - 3 / (2 * (2 * j + 2)) + 1 / (2 * (2 * j + 4)) = 3 / (4 * (2 * j + 1) * (j + 1) * (j + 2)) := by
  grind

/-- In the large-a expansion of the closed form of F, with the bracket multiplying −8a/3 kept through order 1/a³, the leading 1 cancels and exactly 1/(36a²) remains. -/
theorem truncated_large_a_attenuation_eq_inverse_square (a : ℝ) (ha : 0 < a) :
    1 - 8 * a / 3 * (1 / a - 1 / (12 * a ^ 3) - 5 / (8 * a) + 7 / (96 * a ^ 3)) = 1 / (36 * a ^ 2) := by
  field_simp
  ring

/-- The Coulomb exchange energy −3k/(4π) times the first two large-a terms 1/(36a²) − 1/(960a⁴) of F, at a = w/(2k), equals −π·nk/(4w²) + k⁵/(80πw⁴). -/
theorem large_a_exchange_energy_terms (w k nk : ℝ) (hw : 0 < w) (hk : 0 < k) (enk : nk = k ^ 3 / (3 * π ^ 2)) :
    (-3) * k / (4 * π) * (1 / (36 * (w / (2 * k)) ^ 2) - 1 / (960 * (w / (2 * k)) ^ 4)) = (-π) * nk / (4 * w ^ 2) + k ^ 5 / (80 * π * w ^ 4) := by
  subst enk
  field_simp
  ring

/-- The expression (4πk³/3)·gx, multiplied by −2/nk and divided by (2π)³, equals −gx. For x < 1 this product is the expression for the Fourier transform of the exchange hole. -/
theorem scaled_overlap_volume_eq_neg_overlap_polynomial (x k gx nk : ℝ) (hx : 0 < x) (hk : 0 < k) (egx : gx = 1 - 3 * x / 2 + x ^ 3 / 2)
    (enk : nk = k ^ 3 / (3 * π ^ 2)) :
    (-2) / nk * (4 * π * k ^ 3 / 3) * gx / (2 * π) ^ 3 = -gx := by
  subst enk egx
  field_simp
  ring

end ShortRangeLdaExchangeForThe
